import Mathlib

/-!
# Lateral variance of an ion implant as a quadratic function of depth

Implanted ions stop at depth x with a lateral displacement y, distributed symmetrically about y = 0 at each depth. The reduced depth is u = (x − Rp)/s, where Rp is the mean depth and s is the standard deviation of depth. With ⟨…⟩ the mean over all stopped ions, ⟨u⟩ = 0 and ⟨u²⟩ = 1. G = ⟨u³⟩ is the skewness and K = ⟨u⁴⟩ is the kurtosis (not the excess kurtosis). The lateral variance is modelled as V(u) = b0 + b1·u + b2·u², and both theorems assume that the coefficients b0, b1 and b2 are positive. Matching V to the mixed moments Mj = ⟨uʲy²⟩ for j = 0, 1, 2 gives M0 = b0 + b2, M1 = b1 + G·b2 and M2 = b0 + G·b1 + K·b2. These three expressions are taken as premises.
-/

open Real

namespace LateralVarianceOfAnIonImplant

/-- For positive b0, b1 and b2, the combination M2 − M0 − G·M1, with the mixed moments written in terms of these coefficients, equals (K − 1 − G²)·b2. -/
theorem mixed_moment_combination_isolates_quadratic_coefficient (b0 b1 b2 G K : ℝ) (hb0 : 0 < b0) (hb1 : 0 < b1) (hb2 : 0 < b2) :
    b0 + G * b1 + K * b2 - (b0 + b2) - G * (b1 + G * b2) = (K - 1 - G ^ 2) * b2 := by
  ring

/-- For positive b0, b1 and b2, the lateral variance b0 + b1·u + b2·u² equals b2·(u + b1/(2·b2))² + b0 − b1²/(4·b2) at every reduced depth u. -/
theorem lateral_variance_completed_square (b0 b1 b2 u : ℝ) (hb0 : 0 < b0) (hb1 : 0 < b1) (hb2 : 0 < b2) :
    b0 + b1 * u + b2 * u ^ 2 = b2 * (u + b1 / (2 * b2)) ^ 2 + b0 - b1 ^ 2 / (4 * b2) := by
  field_simp
  ring

end LateralVarianceOfAnIonImplant
